import Mathlib

/-!
# Quantum correction factors: detailed balance and the harmonic oscillator

A quantum correction factor Q turns a classical spectrum, even in frequency, into an estimate of the quantum spectrum of a system in thermal equilibrium. Here x = βħω > 0, with β = 1/(k_B T) and ω the angular frequency. Detailed balance requires Q(−x) = e⁻ˣ Q(x). Qs = 2/(1 + e⁻ˣ) is the symmetrised factor and Qh = x/(1 − e⁻ˣ) the harmonic factor, both at x.

For an observable linear in the coordinate of a harmonic mode of frequency ω, the ratio of quantum to classical spectral weight is x(N + 1) at +ω and xN at −ω, where N = 1/(eˣ − 1) is the mean occupation. These ratios are taken as given; the theorems prove algebraic identities for them and for the factors. The hypotheses hne and hne1 say that denominators are nonzero.
-/

open Real

namespace QuantumCorrectionFactorsDetailedBalanceAnd

/-- For x > 0, the symmetrised factor at −x equals e⁻ˣ times its value Qs at x, which is the detailed balance condition. -/
theorem symmetrised_factor_obeys_detailed_balance (x Qs : ℝ) (hx : 0 < x) (eQs : Qs = 2 / (1 + exp (-x))) :
    2 / (1 + exp (-(-x))) = exp (-x) * Qs := by
  subst eQs
  simp only [Real.exp_add, Real.exp_sub, Real.exp_neg]
  field_simp
  ring

/-- The ratio x(N + 1) of quantum to classical weight at +ω, with N = 1/(eˣ − 1), equals the harmonic factor Qh. -/
theorem weight_ratio_at_positive_frequency_eq_harmonic_factor (x Qh : ℝ) (hx : 0 < x) (hne : 1 - exp (-x) ≠ 0) (hne1 : exp x - 1 ≠ 0)
    (eQh : Qh = x / (1 - exp (-x))) :
    x * (1 / (exp x - 1) + 1) = Qh := by
  subst eQh
  simp only [Real.exp_add, Real.exp_sub, Real.exp_neg]
  field_simp
  ring

/-- The ratio xN = x/(eˣ − 1) of quantum to classical weight at −ω equals the harmonic factor evaluated at −x. -/
theorem weight_ratio_at_negative_frequency_eq_harmonic_factor_at_neg_x (x : ℝ) (hx : 0 < x) (hne : exp x - 1 ≠ 0) (hne1 : 1 - exp (-(-x)) ≠ 0) :
    x / (exp x - 1) = (-x) / (1 - exp (-(-x))) := by
  grind

end QuantumCorrectionFactorsDetailedBalanceAnd
